import Mathlib

/-!
# Zero-growth temperature of a nitride: effect of metal pressure and total pressure

A nitride MN grows from metal vapour and ammonia by M(g) + NH₃(g) ⇌ MN(s) + 3/2 H₂(g). The gas is ideal, the solid is pure, and the reaction is in equilibrium at the surface. Its standard enthalpy ΔH < 0 and entropy ΔS < 0 are constant. At the zero-growth temperature the net flux of metal into the solid vanishes; its formula is taken as given.

With the gas constant R, eta = −ΔH/R and sig = −ΔS/R. The partial pressures of hydrogen, metal vapour and ammonia at the outer edge of the gas film over the surface are sH, sM and sN, and w is the total pressure, all divided by the standard pressure of 1 bar. For mole fractions y, q = y(H₂)^(3/2) / (y(M) · y(NH₃)). The zero-growth temperature is Tc in terms of the partial pressures and Tp in terms of w and q.
-/

open Real

namespace ZeroGrowthTemperatureOfANitride

/-- The metal vapour pressure times the derivative of the zero-growth temperature with respect to it, at fixed hydrogen and ammonia pressures, equals Tc²/eta. -/
theorem metal_pressure_mul_deriv_zero_growth_temperature (eta sig sH sM sN Tc : ℝ) (heta : 0 < eta) (hsig : 0 < sig) (hsH : 0 < sH) (hsM : 0 < sM)
    (hsN : 0 < sN) (hne : sig + log ((√sH) ^ 3 / (sM * sN)) ≠ 0)
    (eTc : Tc = eta / (sig + log ((√sH) ^ 3 / (sM * sN)))) :
    sM * deriv (fun sM ↦ eta / (sig + log ((√sH) ^ 3 / (sM * sN)))) sM = Tc ^ 2 / eta := by
  subst eTc
  have hder : HasDerivAt (fun sM ↦ eta / (sig + log ((√sH) ^ 3 / (sM * sN)))) _ sM :=
    (hasDerivAt_const _ eta).fun_div ((((hasDerivAt_const _ ((√sH) ^ 3)).fun_div ((hasDerivAt_id' _).mul_const sN) (by positivity)).log (by positivity)).const_add sig) hne
  rw [hder.deriv]
  field_simp
  ring

/-- The total pressure times the derivative of the zero-growth temperature with respect to it, at fixed mole fractions, equals Tp²/(2 eta). -/
theorem total_pressure_mul_deriv_zero_growth_temperature (w eta sig q Tp : ℝ) (hw : 0 < w) (heta : 0 < eta) (hsig : 0 < sig) (hq : 0 < q)
    (hne : sig + log (q * (1 / √w)) ≠ 0) (eTp : Tp = eta / (sig + log (q * (1 / √w)))) :
    w * deriv (fun w ↦ eta / (sig + log (q * (1 / √w)))) w = Tp ^ 2 / (2 * eta) := by
  subst eTp
  have hder : HasDerivAt (fun w ↦ eta / (sig + log (q * (1 / √w)))) _ w :=
    (hasDerivAt_const _ eta).fun_div (((((hasDerivAt_const _ 1).fun_div ((hasDerivAt_id' _).sqrt (by positivity)) (by positivity)).const_mul q).log (by positivity)).const_add sig) hne
  rw [hder.deriv]
  field_simp
  rw [Real.sq_sqrt (by positivity)]
  ring

end ZeroGrowthTemperatureOfANitride
